import Mathlib

/-!
# Growth oscillations of AlAs under a linearly varying Al flux

AlAs grows layer by layer on a stationary substrate, with As in excess and every arriving Al atom incorporated. An electron beam uniformly illuminates a footprint along which the growth rate varies linearly. The intensity from each strip of the footprint oscillates with a period of one layer, and the intensities of the strips add incoherently. Averaging over the footprint multiplies the first harmonic by the signed factor sin x / x, relative to uniform flux. Here x = π·N·s, where N is the mean deposit in layers and s is the difference between the largest and smallest growth rates in the footprint, divided by the mean rate.
-/

open Real

namespace GrowthOscillationsOfAlasUnderA

/-- For x > 0, the derivative of the first-harmonic factor sin x / x with respect to x is (x cos x − sin x) / x². -/
theorem deriv_first_harmonic_factor (x : ℝ) (hx : 0 < x) :
    deriv (fun x ↦ sin x / x) x = (x * cos x - sin x) / x ^ 2 := by
  have hder : HasDerivAt (fun x ↦ sin x / x) _ x :=
    (hasDerivAt_id' _).sin.fun_div (hasDerivAt_id' _) (by positivity)
  rw [hder.deriv]
  ring

/-- For x > 0, the numerator x cos x − sin x in the slope of the first-harmonic factor has the derivative −x sin x with respect to x. -/
theorem deriv_numerator_of_factor_slope (x : ℝ) (hx : 0 < x) :
    deriv (fun x ↦ x * cos x - sin x) x = (-x) * sin x := by
  have hder : HasDerivAt (fun x ↦ x * cos x - sin x) _ x :=
    ((hasDerivAt_id' _).fun_mul (hasDerivAt_id' _).cos).fun_sub (hasDerivAt_id' _).sin
  rw [hder.deriv]
  ring

end GrowthOscillationsOfAlasUnderA
